import Mathlib

/-!
# Ligand exchange through a reversible adduct

Ammonia at constant pressure converts identical, independent Si–Cl surface sites, all bare at the start, to Si–NH₂. It first adsorbs reversibly as an adduct, which then exchanges its ligand irreversibly, releasing HCl.

For a bare site, a is the adsorption rate (rate constant times pressure). For an adduct, d is the desorption rate and r the ligand exchange rate. Their sum is ss = a + d + r, and the two decay rates of the unconverted fraction are (ss ± √(ss² − 4ar))/2.

For adsorption and desorption much faster than exchange, x is the ammonia pressure and w the adsorption equilibrium constant, the adsorption rate constant divided by d. The target coverage enters through y, the ratio of converted to unconverted sites. The time to reach it is (1 + wx)/(rwx) · log(1 + y), and the required exposure is x times this time.
-/

open Real

namespace LigandExchangeThroughAReversibleAdduct

/-- The discriminant ss² − 4ar in the two decay rates equals (a − r)² + d² + 2d(a + r). -/
theorem decay_rate_discriminant_eq (a d r ss : ℝ) (ha : 0 < a) (hd : 0 < d) (hr : 0 < r) (ess : ss = a + d + r) :
    ss ^ 2 - 4 * a * r = (a - r) ^ 2 + d ^ 2 + 2 * d * (a + r) := by
  subst ess
  ring

/-- The derivative of the required exposure with respect to pressure, at fixed target coverage, is log(1 + y)/r. -/
theorem deriv_required_exposure_wrt_pressure (r x y w : ℝ) (hr : 0 < r) (hx : 0 < x) (hy : 0 < y) (hw : 0 < w) :
    deriv (fun x ↦ x * (1 + w * x) / (r * w * x) * log (1 + y)) x = log (1 + y) / r := by
  have hder : HasDerivAt (fun x ↦ x * (1 + w * x) / (r * w * x) * log (1 + y)) _ x :=
    (((hasDerivAt_id' _).fun_mul (((hasDerivAt_id' _).const_mul w).const_add 1)).fun_div ((hasDerivAt_id' _).const_mul (r * w)) (by positivity)).mul_const (log (1 + y))
  rw [hder.deriv]
  field_simp
  ring

end LigandExchangeThroughAReversibleAdduct
